import Mathlib

/-!
# Galvanic current between Al and Au under a thin moisture film

An Al pad (anode, −w<x<0) touches an Au strip (0<x<w) under an electrolyte film (0<y<d) of conductivity s. The film's free surface and ends are insulating, the state is steady, and polarisation is linear, with area-specific resistances R_a (Al) and R_c (Au). Al's open-circuit potential lies u below Au's. The throw lengths are a = √(s·d·R_a) and b = √(s·d·R_c).

A potential pattern has wavenumber k; z is a mode number. Admittance is the current density entering the film divided by the potential at y=0.

For d ≪ a, b the thin-film potential is taken as
φ = u − (Isym·a/(s·d))·cosh((w+x)/a)/sinh(w/a) on Al,
φ = (Isym·b/(s·d))·cosh((w−x)/b)/sinh(w/b) on Au,
where Isym = s·d·u/(a·coth(w/a) + b·coth(w/b)) is the galvanic current per unit length of the seam x=0. The current along the film is −s·d·∂φ/∂x.
-/

open Real

namespace GalvanicCurrentBetweenAlAndAu

/-- With the square-wave amplitude 4/(π·z·w) per unit total current and the deep-bath admittance s·k at k = zπ/(2w), which is the wrong admittance for a thin film, the spreading-resistance term w·amplitude²/admittance of an odd mode z equals 32/(π³·s·z³). -/
theorem deep_bath_spreading_resistance_term (w s z : ℝ) (hw : 0 < w) (hs : 0 < s) (hz : 0 < z) :
    w * (4 / (π * z * w)) ^ 2 / (s * z * π / (2 * w)) = 32 / (π ^ 3 * s * z ^ 3) := by
  field_simp
  ring

/-- The potential pattern cos(kx)·cosh(k(d−y)) has zero y-derivative at y = d, so it drives no current across the free surface. -/
theorem cosh_mode_normal_derivative_zero_at_free_surface (x k d : ℝ) (hx : 0 < x) (hk : 0 < k) (hd : 0 < d) :
    deriv (fun y ↦ cos (k * x) * cosh (k * (d - y))) d = 0 := by
  have hder : HasDerivAt (fun y ↦ cos (k * x) * cosh (k * (d - y))) _ d :=
    (((hasDerivAt_id' _).const_sub d).const_mul k).cosh.const_mul (cos (k * x))
  rw [hder.deriv]
  norm_num

/-- For the depth profile cosh(k(d−y)), the current density entering the film at y = 0 divided by the potential there is s·k·tanh(kd). -/
theorem film_admittance_eq_s_k_tanh_kd (k d s : ℝ) (hk : 0 < k) (hd : 0 < d) (hs : 0 < s) :
    (-s) * deriv (fun y ↦ cosh (k * (d - y))) 0 / cosh (k * (d - 0)) = s * k * tanh (k * d) := by
  have hder : HasDerivAt (fun y ↦ cosh (k * (d - y))) _ 0 :=
    (((hasDerivAt_id' _).const_sub d).const_mul k).cosh
  rw [hder.deriv]
  simp only [Real.sinh_eq, Real.cosh_eq, Real.tanh_eq_sinh_div_cosh]
  field_simp
  ring

/-- The thin-film potential on Al has zero slope at x = −w, so no current crosses that end of the film. -/
theorem al_potential_slope_zero_at_far_end (a b w d s u : ℝ) (ha : 0 < a) (hb : 0 < b) (hw : 0 < w) (hd : 0 < d) (hs : 0 < s)
    (hu : 0 < u) :
    deriv (fun x ↦ u - s * d * u / (a / tanh (w / a) + b / tanh (w / b)) * a / (s * d) * cosh ((w + x) / a) / sinh (w / a)) (-w) = 0 := by
  have hder : HasDerivAt (fun x ↦ u - s * d * u / (a / tanh (w / a) + b / tanh (w / b)) * a / (s * d) * cosh ((w + x) / a) / sinh (w / a)) _ (-w) :=
    (((((hasDerivAt_id' _).const_add w).div_const a).cosh.const_mul (s * d * u / (a / tanh (w / a) + b / tanh (w / b)) * a / (s * d))).div_const (sinh (w / a))).const_sub u
  rw [hder.deriv]
  norm_num

/-- The thin-film potential on Au has zero slope at x = w, so no current crosses that end of the film. -/
theorem au_potential_slope_zero_at_far_end (a b w d s u : ℝ) (ha : 0 < a) (hb : 0 < b) (hw : 0 < w) (hd : 0 < d) (hs : 0 < s)
    (hu : 0 < u) :
    deriv (fun x ↦ s * d * u / (a / tanh (w / a) + b / tanh (w / b)) * b / (s * d) * cosh ((w - x) / b) / sinh (w / b)) w = 0 := by
  have hder : HasDerivAt (fun x ↦ s * d * u / (a / tanh (w / a) + b / tanh (w / b)) * b / (s * d) * cosh ((w - x) / b) / sinh (w / b)) _ w :=
    ((((hasDerivAt_id' _).const_sub w).div_const b).cosh.const_mul (s * d * u / (a / tanh (w / a) + b / tanh (w / b)) * b / (s * d))).div_const (sinh (w / b))
  rw [hder.deriv]
  norm_num

/-- For the thin-film potential on Al, the current along the film, −s·d·∂φ/∂x, equals Isym at the seam x = 0. -/
theorem al_side_seam_current_eq_galvanic_current (a b w d s u Isym : ℝ) (ha : 0 < a) (hb : 0 < b) (hw : 0 < w) (hd : 0 < d) (hs : 0 < s)
    (hu : 0 < u) (eIsym : Isym = s * d * u / (a / tanh (w / a) + b / tanh (w / b))) :
    (-s) * d * deriv (fun x ↦ u - s * d * u / (a / tanh (w / a) + b / tanh (w / b)) * a / (s * d) * cosh ((w + x) / a) / sinh (w / a)) 0 = Isym := by
  subst eIsym
  have hder : HasDerivAt (fun x ↦ u - s * d * u / (a / tanh (w / a) + b / tanh (w / b)) * a / (s * d) * cosh ((w + x) / a) / sinh (w / a)) _ 0 :=
    (((((hasDerivAt_id' _).const_add w).div_const a).cosh.const_mul (s * d * u / (a / tanh (w / a) + b / tanh (w / b)) * a / (s * d))).div_const (sinh (w / a))).const_sub u
  rw [hder.deriv]
  field_simp
  ring

/-- For the thin-film potential on Au, the current along the film, −s·d·∂φ/∂x, equals Isym at the seam x = 0. -/
theorem au_side_seam_current_eq_galvanic_current (a b w d s u Isym : ℝ) (ha : 0 < a) (hb : 0 < b) (hw : 0 < w) (hd : 0 < d) (hs : 0 < s)
    (hu : 0 < u) (eIsym : Isym = s * d * u / (a / tanh (w / a) + b / tanh (w / b))) :
    (-s) * d * deriv (fun x ↦ s * d * u / (a / tanh (w / a) + b / tanh (w / b)) * b / (s * d) * cosh ((w - x) / b) / sinh (w / b)) 0 = Isym := by
  subst eIsym
  have hder : HasDerivAt (fun x ↦ s * d * u / (a / tanh (w / a) + b / tanh (w / b)) * b / (s * d) * cosh ((w - x) / b) / sinh (w / b)) _ 0 :=
    ((((hasDerivAt_id' _).const_sub w).div_const b).cosh.const_mul (s * d * u / (a / tanh (w / a) + b / tanh (w / b)) * b / (s * d))).div_const (sinh (w / b))
  rw [hder.deriv]
  field_simp
  ring

end GalvanicCurrentBetweenAlAndAu
